import Mathlib

/-!
# Series resistance of a nitrided oxide to boron penetration

Boron diffuses from a gate at fixed activity through a nitrided layer (a) and an oxide (b) into silicon. Transport is one-dimensional, with interfacial partition equilibrium. la, lb are thicknesses, da, db diffusivities, sa, sb partition coefficients, ra, rb resistances; g = db·sb/(da·sa). With bt = 1/(k_B T), the resistances are Ra·exp(bt·Ea) and Rb·exp(bt·Eb), with activation energies Ea, Eb. The steady perfect-sink flux J∞ is inversely proportional to the total resistance R.

After Laplace transformation (variable p), gate activity = N·(exit activity) + Z·(exit flux), with N ≈ 1+mp and Z ≈ R(1+τp) at small p; ta is the time lag τ. In the fourth theorem x is p and mm is m. In the fifth, x is time and mm is m−2τ; at intermediate times, the flux into a semi-infinite substrate falls short of J∞ approximately in proportion to 2√x + mm/√x.
-/

open Real

namespace SeriesResistanceOfANitridedOxide

/-- The series resistance of the two layers, divided by that of a plain oxide of the same total thickness, is 1 + (g − 1)f. Here g is the ratio of the oxide's permeability db·sb to the nitrided layer's da·sa, and f = la/(la + lb) is the nitrided fraction of the thickness. -/
theorem stack_resistance_relative_to_plain_oxide (la lb da db sa sb ra rb : ℝ) (hla : 0 < la) (hlb : 0 < lb) (hda : 0 < da) (hdb : 0 < db)
    (hsa : 0 < sa) (hsb : 0 < sb) (era : ra = la / (da * sa)) (erb : rb = lb / (db * sb)) :
    (ra + rb) / ((la + lb) / (db * sb)) = 1 + (db * sb / (da * sa) - 1) * la / (la + lb) := by
  subst erb era
  field_simp
  ring

/-- At the nitrided thickness fraction f = 1/(1 + g), the ratio g·f/(1 − f) of the nitrided layer's resistance to the oxide's equals 1. -/
theorem resistance_ratio_eq_one_at_crossover_fraction (g : ℝ) (hg : 0 < g) (hne : 1 - 1 / (1 + g) ≠ 0) :
    g * (1 / (1 + g)) / (1 - 1 / (1 + g)) = 1 := by
  grind

/-- The apparent activation energy, the derivative of the logarithm of the total resistance with respect to 1/(k_B T), is (Eb + ρ·Ea)/(1 + ρ). Here ρ is the ratio of the nitrided layer's resistance to the oxide's at that temperature. -/
theorem apparent_activation_energy_is_resistance_weighted_mean (Ra Rb Ea Eb bt : ℝ) (hRa : 0 < Ra) (hRb : 0 < Rb) (hEa : 0 < Ea) (hEb : 0 < Eb)
    (hbt : 0 < bt) :
    deriv (fun bt ↦ log (Ra * exp (bt * Ea) + Rb * exp (bt * Eb))) bt = (Eb + Ea * Ra * exp (bt * Ea) / (Rb * exp (bt * Eb))) / (1 + Ra * exp (bt * Ea) / (Rb * exp (bt * Eb))) := by
  have hder : HasDerivAt (fun bt ↦ log (Ra * exp (bt * Ea) + Rb * exp (bt * Eb))) _ bt :=
    ((((hasDerivAt_id' _).mul_const Ea).exp.const_mul Ra).fun_add (((hasDerivAt_id' _).mul_const Eb).exp.const_mul Rb)).log (by positivity)
  rw [hder.deriv]
  field_simp
  ring

/-- The factor N(R/Z)², with N and Z replaced by their first-order forms, is (1 + mp)/(1 + τp)². Its derivative with respect to the Laplace variable at p = 0 is m − 2τ. -/
theorem substrate_correction_factor_slope_at_zero (ta mm : ℝ) (hta : 0 < ta) (hmm : 0 < mm) (hne : (1 + ta * 0) ^ 2 ≠ 0) :
    deriv (fun x ↦ (1 + mm * x) / (1 + ta * x) ^ 2) 0 = mm - 2 * ta := by
  have hder : HasDerivAt (fun x ↦ (1 + mm * x) / (1 + ta * x) ^ 2) _ 0 :=
    (((hasDerivAt_id' _).const_mul mm).const_add 1).fun_div ((((hasDerivAt_id' _).const_mul ta).const_add 1).fun_pow 2) (by positivity)
  rw [hder.deriv]
  ring

/-- For m − 2τ > 0, the time dependence 2√t + (m − 2τ)/√t of the approximate flux deficit has zero derivative at the time t = (m − 2τ)/2. -/
theorem approximate_flux_deficit_is_stationary (mm : ℝ) (hmm : 0 < mm) :
    deriv (fun x ↦ 2 * √x + mm / √x) (mm / 2) = 0 := by
  have hder : HasDerivAt (fun x ↦ 2 * √x + mm / √x) _ (mm / 2) :=
    (((hasDerivAt_id' _).sqrt (by positivity)).const_mul 2).fun_add ((hasDerivAt_const _ mm).fun_div ((hasDerivAt_id' _).sqrt (by positivity)) (by positivity))
  rw [hder.deriv]
  field_simp
  rw [Real.sq_sqrt (by positivity)]
  ring

end SeriesResistanceOfANitridedOxide
